import Mathlib

/-!
# Hydration of a glass film during polishing: identities for the error-function arguments

A dry, semi-infinite film of borophosphosilicate glass is polished at a constant rate, while the slurry holds its surface at a constant water concentration. Water diffuses into the glass by Fick's law with a constant diffusivity, without trapping or swelling.

Here x is the depth below the receding surface, t is the time since polishing began, Ds is the diffusivity of water in the glass, and Vs is the removal rate (thickness per unit time). All four are taken to be positive.

The water concentration, relative to its surface value, is ½[erfc(ap) + exp(−Vs·x/Ds)·erfc(am)], with the dimensionless arguments ap = (x + Vs·t)/(2√(Ds·t)) and am = (x − Vs·t)/(2√(Ds·t)). The theorems prove two algebraic identities for ap and am that are used in deriving this profile.
-/

open Real

namespace HydrationOfAGlassFilmDuring

/-- The difference of the squared arguments, ap² − am², equals Vs·x/Ds, the removal rate times the depth divided by the diffusivity, at every positive time. -/
theorem erfc_arguments_difference_of_squares (x t Ds Vs am ap : ℝ) (hx : 0 < x) (ht : 0 < t) (hDs : 0 < Ds) (hVs : 0 < Vs)
    (eam : am = (x - Vs * t) / (2 * √(Ds * t))) (eap : ap = (x + Vs * t) / (2 * √(Ds * t))) :
    ap ^ 2 - am ^ 2 = Vs * x / Ds := by
  subst eap eam
  field_simp
  rw [Real.sq_sqrt (by positivity)]
  ring

/-- The sum of the arguments, ap + am, equals the depth x divided by the diffusion length √(Ds·t). -/
theorem erfc_arguments_sum_eq_depth_over_diffusion_length (x t Ds Vs am ap : ℝ) (hx : 0 < x) (ht : 0 < t) (hDs : 0 < Ds) (hVs : 0 < Vs)
    (eam : am = (x - Vs * t) / (2 * √(Ds * t))) (eap : ap = (x + Vs * t) / (2 * √(Ds * t))) :
    ap + am = x / √(Ds * t) := by
  subst eap eam
  ring

end HydrationOfAGlassFilmDuring
